import Mathlib

/-!
# Erosion of cones under an ion beam: a surface profile and sensitivities to measured lengths

A uniform vertical Ar⁺ beam erodes a silicon plane carrying straight-sided cones. The sputtering yield Y depends only on the local inclination θ, so an axially symmetric surface h obeys ∂h/∂t = −F(p), where p = −∂h/∂r and F is the vertical erosion rate. In the first theorem, rr is the radius r, tt the time t, r0 a fixed radius, and pfan the slope p of a parabolic profile.

Hs and Gs are a cone's heights above the plane before and after an exposure of duration Ts. The cone's loss of height is g1 = Hs − Gs, and the plane recedes by dd. With sharp apex and foot, the height falls linearly, giving the lifetime τ = Ts·Hs/(Hs − Gs). The yield on the flank relative to that on the plane is Y(θ)/Y₀ = 1 + g1/dd.
-/

open Real

namespace ErosionOfConesUnderAnIon

/-- For positive rr, tt and r0, the profile h = (r0 − rr)²/(4·tt) satisfies ∂h/∂tt = −pfan², where pfan = −∂h/∂rr. This is the erosion equation for the particular choice F(p) = p². -/
theorem parabolic_profile_solves_erosion_equation_for_quadratic_rate (rr tt r0 pfan : ℝ) (hrr : 0 < rr) (htt : 0 < tt) (hr0 : 0 < r0)
    (epfan : pfan = -deriv (fun rr ↦ (r0 - rr) ^ 2 / (4 * tt)) rr) :
    deriv (fun tt ↦ (r0 - rr) ^ 2 / (4 * tt)) tt = -pfan ^ 2 := by
  subst epfan
  have hder1 : HasDerivAt (fun tt ↦ (r0 - rr) ^ 2 / (4 * tt)) _ tt :=
    (hasDerivAt_const _ ((r0 - rr) ^ 2)).fun_div ((hasDerivAt_id' _).const_mul 4) (by positivity)
  have hder2 : HasDerivAt (fun rr ↦ (r0 - rr) ^ 2 / (4 * tt)) _ rr :=
    (((hasDerivAt_id' _).const_sub r0).fun_pow 2).div_const (4 * tt)
  rw [hder1.deriv, hder2.deriv]
  ring

/-- For Hs ≠ Gs, the derivative of the cone lifetime Ts·Hs/(Hs − Gs) with respect to the initial height Hs is −Ts·Gs/(Hs − Gs)². -/
theorem lifetime_derivative_wrt_initial_height (Hs Gs Ts : ℝ) (hHs : 0 < Hs) (hGs : 0 < Gs) (hTs : 0 < Ts) (hne : Hs - Gs ≠ 0)
    (hne1 : (Hs - Gs) ^ 2 ≠ 0) :
    deriv (fun Hs ↦ Ts * Hs / (Hs - Gs)) Hs = (-Ts) * Gs / (Hs - Gs) ^ 2 := by
  have hder : HasDerivAt (fun Hs ↦ Ts * Hs / (Hs - Gs)) _ Hs :=
    ((hasDerivAt_id' _).const_mul Ts).fun_div ((hasDerivAt_id' _).sub_const Gs) hne
  rw [hder.deriv]
  ring

/-- For Hs ≠ Gs, the derivative of the cone lifetime Ts·Hs/(Hs − Gs) with respect to the final height Gs is Ts·Hs/(Hs − Gs)². -/
theorem lifetime_derivative_wrt_final_height (Hs Gs Ts : ℝ) (hHs : 0 < Hs) (hGs : 0 < Gs) (hTs : 0 < Ts) (hne : Hs - Gs ≠ 0)
    (hne1 : (Hs - Gs) ^ 2 ≠ 0) :
    deriv (fun Gs ↦ Ts * Hs / (Hs - Gs)) Gs = Ts * Hs / (Hs - Gs) ^ 2 := by
  have hder : HasDerivAt (fun Gs ↦ Ts * Hs / (Hs - Gs)) _ Gs :=
    (hasDerivAt_const _ (Ts * Hs)).fun_div ((hasDerivAt_id' _).const_sub Hs) hne
  rw [hder.deriv]
  ring

/-- At a fixed loss of height g1 > 0, the derivative of the logarithm of the relative yield, ln(1 + g1/dd), with respect to the recession dd > 0 of the plane is −g1/(dd·(dd + g1)). -/
theorem log_relative_yield_derivative_wrt_plane_recession (g1 dd : ℝ) (hg1 : 0 < g1) (hdd : 0 < dd) :
    deriv (fun dd ↦ log (1 + g1 / dd)) dd = (-g1) / (dd * (dd + g1)) := by
  have hder : HasDerivAt (fun dd ↦ log (1 + g1 / dd)) _ dd :=
    (((hasDerivAt_const _ g1).fun_div (hasDerivAt_id' _) (by positivity)).const_add 1).log (by positivity)
  rw [hder.deriv]
  field_simp
  ring

end ErosionOfConesUnderAnIon
